import Mathlib

/-!
# Kinematic and response-function identities for a fast electron in an electron gas

A fast non-relativistic electron loses momentum ħq and energy ħω to a homogeneous electron gas at zero temperature, with Fermi wave number k_F and Fermi energy E_F. Here x = q/k_F, y = ħω/E_F, P is the undispersed plasmon energy divided by E_F, and kap is the fast electron's wave number divided by k_F. Conservation laws require y ≤ 2·kap·x − x², equivalently kap ≥ K = y/(2x) + x/2. The exclusion principle requires y ≤ kap² − 1.

A gas electron has the initial wave-vector component u along q, in units of k_F. Exciting it costs y = x² + 2xu, so the electron–hole continuum has the upper edge y = x² + 2x. The random-phase (Lindhard) dielectric function contains the Fermi-sphere average of 1/D, where D = (y − 2xu)² − x⁴. Its closed form uses am = (x² − y)/(2x) and ap = (x² + y)/(2x).
-/

open Real

namespace KinematicAndResponseFunctionIdentitiesFor

/-- For positive x and y, the least reduced wave number K = y/(2x) + x/2 that the conservation laws allow for this transfer satisfies K² − 1 − y = ((y − x²)/(2x))² − 1. -/
theorem exclusion_margin_at_minimum_emission_wave_number (x y : ℝ) (hx : 0 < x) (hy : 0 < y) :
    (y / (2 * x) + x / 2) ^ 2 - 1 - y = ((y - x ^ 2) / (2 * x)) ^ 2 - 1 := by
  field_simp
  ring

/-- For an undispersed plasmon y = P > 0, the value of K at x = √(1 + P) − 1, where the plasmon meets the upper edge of the continuum, is √(1 + P). -/
theorem emission_wave_number_at_undispersed_plasmon_endpoint (P : ℝ) (hP : 0 < P) (hne : 2 * (√(1 + P) - 1) ≠ 0) :
    P / (2 * (√(1 + P) - 1)) + (√(1 + P) - 1) / 2 = √(1 + P) := by
  grind

/-- For positive x and y and non-zero denominators, the difference 1/(y − 2xu − x²) − 1/(y − 2xu + x²) in the density response of the free gas equals 2x²/D. -/
theorem density_response_fractions_combine (x y u : ℝ) (hx : 0 < x) (hy : 0 < y) (hne : y - 2 * x * u - x ^ 2 ≠ 0)
    (hne1 : y - 2 * x * u + x ^ 2 ≠ 0) (hne2 : (y - 2 * x * u) ^ 2 - x ^ 4 ≠ 0) :
    1 / (y - 2 * x * u - x ^ 2) - 1 / (y - 2 * x * u + x ^ 2) = 2 * x ^ 2 / ((y - 2 * x * u) ^ 2 - x ^ 4) := by
  field_simp
  ring

/-- On the upper edge of the electron–hole continuum, y = x² + 2x, the denominator D equals 4x²(1 − u)(1 + x − u). -/
theorem lindhard_denominator_factors_on_upper_continuum_edge (x u : ℝ) (hx : 0 < x) :
    (x ^ 2 + 2 * x - 2 * x * u) ^ 2 - x ^ 4 = 4 * x ^ 2 * (1 - u) * (1 + x - u) := by
  ring

/-- At y = 2·kap·x − x², the largest energy transfer that the conservation laws allow at a given x, the denominator D equals 4x²(kap − u)(kap − u − x). -/
theorem lindhard_denominator_factors_at_maximum_energy_transfer (x kap u : ℝ) (hx : 0 < x) (hkap : 0 < kap) :
    (2 * kap * x - x ^ 2 - 2 * x * u) ^ 2 - x ^ 4 = 4 * x ^ 2 * (kap - u) * (kap - u - x) := by
  ring

/-- For positive x and y, the difference ap² − am² of the squared arguments of the Lindhard function equals the reduced energy transfer y. -/
theorem lindhard_arguments_difference_of_squares_eq_energy_transfer (x y am ap : ℝ) (hx : 0 < x) (hy : 0 < y) (eam : am = (x ^ 2 - y) / (2 * x))
    (eap : ap = (x ^ 2 + y) / (2 * x)) :
    ap ^ 2 - am ^ 2 = y := by
  subst eap eam
  field_simp
  ring

end KinematicAndResponseFunctionIdentitiesFor
